import Mathlib

/-!
# Screened Madelung correction for a random binary alloy

In a neutral random alloy A₁₋ₓBₓ, charges count surplus electrons, and the mean net charge of each site is screened on its first neighbour shell, of radius d. In units with e²/(4πε₀) = 1, an electron on a site of mean charge q has the Madelung energy −q/d. The single-site electrostatic energy per atom is half the mean of q·(−q/d) over both species.

x is the concentration of B, ca and cb are the mean charges of A and B, and D is cb − ca. ZA and ZB are the electron numbers of neutral A and B sites. f is the site-diagonal Green function of the effective medium, taken as real, and u is a site level, shift included, minus the coherent potential. p1 and p2 are the charges of two sites of one species, with individual Madelung energies k − g·p1 and k − g·p2.
-/

open Real

namespace ScreenedMadelungCorrectionForARandom

/-- With the species charges −x·D for A and (1 − x)·D for B, the mean square charge per site is x(1 − x)D². -/
theorem mean_square_charge_of_neutral_alloy (x D : ℝ) (hx : 0 < x) (hD : 0 < D) :
    (1 - x) * ((-x) * D) ^ 2 + x * ((1 - x) * D) ^ 2 = x * (1 - x) * D ^ 2 := by
  ring

/-- The Green function on an alloy site, f/(1 − u·f), is the Green function f of the medium plus the scattering term f²·u/(1 − u·f). -/
theorem site_green_function_eq_medium_add_scattering (f u : ℝ) (hf : 0 < f) (hu : 0 < u) (hne : 1 - u * f ≠ 0) :
    f / (1 - u * f) = f + f ^ 2 * u / (1 - u * f) := by
  grind

/-- Subtracting the Madelung energy of all electrons and adding the single-site electrostatic energy gives the same result as subtracting the electrostatic energy and the Madelung energy of the neutral-site electron numbers ZA and ZB. -/
theorem madelung_double_counting_correction (x D d ZA ZB : ℝ) (hx : 0 < x) (hD : 0 < D) (hd : 0 < d) (hZA : 0 < ZA) (hZB : 0 < ZB) :
    (-(x * (ZB + (1 - x) * D) * ((-(1 - x)) * D / d) + (1 - x) * (ZA - x * D) * (x * D / d))) - x * (1 - x) * D ^ 2 / (2 * d) = x * (1 - x) * D ^ 2 / (2 * d) - (x * ZB * ((-(1 - x)) * D / d) + (1 - x) * ZA * (x * D / d)) := by
  ring

/-- For two sites of one species, the mean of charge times Madelung energy is the product of the two means minus g times the variance of the charge. -/
theorem mean_charge_potential_product_of_two_sites (p1 p2 g k : ℝ) (hp1 : 0 < p1) (hp2 : 0 < p2) (hg : 0 < g) (hk : 0 < k) :
    (p1 * (k - g * p1) + p2 * (k - g * p2)) / 2 = (p1 + p2) / 2 * (k - g * (p1 + p2) / 2) - g * (p1 - p2) ^ 2 / 4 := by
  ring

end ScreenedMadelungCorrectionForARandom
